import Mathlib

/-!
# Pairings of four quasiholes in the bosonic Pfaffian state

The bosonic Pfaffian trial function with four quasiholes contains the Pfaffian of a matrix whose entry for two different bosons is a numerator divided by the difference of their coordinates. The numerator depends on how the quasiholes are split into two pairs. Here z and zz are the coordinates of the two bosons, and e1, e2, e3, e4 are the quasihole positions. For the pairing (ab)(cd) the numerator is (z − ea)(z − eb)(zz − ec)(zz − ed) plus the same product with z and zz interchanged. P12, P13 and P14 are these numerators for the pairings (12)(34), (13)(24) and (14)(23); the hypotheses state these definitions. Positions in the plane are complex numbers, whereas the theorems state the polynomial identities for real values of the variables.
-/

open Real

namespace PairingsOfFourQuasiholesInThe

/-- The numerator for the pairing (12)(34) minus the numerator for the pairing (13)(24) equals (e1 − e4)(e2 − e3) times the square of the difference z − zz of the two boson coordinates. -/
theorem numerator_difference_pairings_12_and_13 (z zz e1 e2 e3 e4 P12 P13 : ℝ)
    (eP12 : P12 = (z - e1) * (z - e2) * (zz - e3) * (zz - e4) + (zz - e1) * (zz - e2) * (z - e3) * (z - e4))
    (eP13 : P13 = (z - e1) * (z - e3) * (zz - e2) * (zz - e4) + (zz - e1) * (zz - e3) * (z - e2) * (z - e4)) :
    P12 - P13 = (e1 - e4) * (e2 - e3) * (z - zz) ^ 2 := by
  subst eP13 eP12
  ring

/-- The numerator for the pairing (14)(23) minus the numerator for the pairing (13)(24) equals −(e1 − e2)(e3 − e4) times the square of the difference z − zz of the two boson coordinates. -/
theorem numerator_difference_pairings_14_and_13 (z zz e1 e2 e3 e4 P13 P14 : ℝ)
    (eP13 : P13 = (z - e1) * (z - e3) * (zz - e2) * (zz - e4) + (zz - e1) * (zz - e3) * (z - e2) * (z - e4))
    (eP14 : P14 = (z - e1) * (z - e4) * (zz - e2) * (zz - e3) + (zz - e1) * (zz - e4) * (z - e2) * (z - e3)) :
    P14 - P13 = (-(e1 - e2)) * (e3 - e4) * (z - zz) ^ 2 := by
  subst eP14 eP13
  ring

end PairingsOfFourQuasiholesInThe
